import Mathlib

/-!
# Restore time and idle time of a DRAM cell

The restore phase of a DRAM cell, of length t, brings its capacitance C to the voltage V₁ − D·e^(−t/τ), with D > 0. A constant leakage current I then discharges it to V_min, the lowest voltage that reads correctly. The idle time this takes is KK·(AA − e^(−t/τ)), with KK = C·D/I and AA = (V₁ − V_min)/D. Idle times are read at the restore times s, 2s and 3s, and Q = e^(−s/τ). Each refresh occupies the row for t₀ + t, where t₀ is a fixed overhead. In units of τ, the restore time is x = t/τ and the overhead is X0 = t₀/τ.
-/

open Real

namespace RestoreTimeAndIdleTimeOf

/-- The increase in idle time from restore time 2s to 3s, divided by the increase from s to 2s, equals Q. The increase from s to 2s is assumed to be nonzero. -/
theorem ratio_of_idle_time_increments (AA KK Q : ℝ) (hAA : 0 < AA) (hKK : 0 < KK) (hQ : 0 < Q)
    (hne : KK * (AA - Q ^ 2) - KK * (AA - Q) ≠ 0) :
    (KK * (AA - Q ^ 3) - KK * (AA - Q ^ 2)) / (KK * (AA - Q ^ 2) - KK * (AA - Q)) = Q := by
  grind

/-- Q plus the idle time at restore time s divided by KK equals AA. -/
theorem voltage_parameter_from_first_idle_time (AA KK Q : ℝ) (hAA : 0 < AA) (hKK : 0 < KK) (hQ : 0 < Q) :
    Q + KK * (AA - Q) / KK = AA := by
  field_simp
  ring

/-- The ratio of occupied time to idle time is proportional to (X0 + x)/(AA − e^(−x)). The derivative of this expression with respect to x, times the square of its denominator, is AA − (1 + X0 + x)·e^(−x), where the denominator is nonzero. -/
theorem deriv_occupied_to_idle_ratio (x X0 AA : ℝ) (hx : 0 < x) (hX0 : 0 < X0) (hAA : 0 < AA) (hne : AA - exp (-x) ≠ 0) :
    deriv (fun x ↦ (X0 + x) / (AA - exp (-x))) x * (AA - exp (-x)) ^ 2 = AA - (1 + X0 + x) * exp (-x) := by
  have hder : HasDerivAt (fun x ↦ (X0 + x) / (AA - exp (-x))) _ x :=
    ((hasDerivAt_id' _).const_add X0).fun_div ((hasDerivAt_id' _).fun_neg.exp.const_sub AA) hne
  rw [hder.deriv]
  field_simp
  ring

/-- The derivative of AA − (1 + X0 + x)·e^(−x) with respect to the scaled restore time x is (X0 + x)·e^(−x). -/
theorem deriv_of_slope_numerator (x X0 AA : ℝ) (hx : 0 < x) (hX0 : 0 < X0) (hAA : 0 < AA) :
    deriv (fun x ↦ AA - (1 + X0 + x) * exp (-x)) x = (X0 + x) * exp (-x) := by
  have hder : HasDerivAt (fun x ↦ AA - (1 + X0 + x) * exp (-x)) _ x :=
    (((hasDerivAt_id' _).const_add (1 + X0)).fun_mul (hasDerivAt_id' _).fun_neg.exp).const_sub AA
  rw [hder.deriv]
  ring

end RestoreTimeAndIdleTimeOf
